import Mathlib

/-!
# Image-potential shift of molecular levels near a dielectric surface

A small, weakly coupled molecule sits at height hh above the image plane of a substrate, modelled as a half-space with a local electronic dielectric function and no retardation. In the GW approximation, substrate polarisation raises occupied levels and lowers empty ones by P = Cq·β/(4·hh). Here Cq = e²/(4πε₀), and β = (er − 1)/(er + 1) is the image strength for the static electronic dielectric constant er.

A substrate with one surface mode has the model dielectric function ε(ω) = 1 + wp²/(wT² − ω²), with resonance energy wT and strength wp² (ħ = 1). Its static value is e0, the surface-mode energy is Os, and g2 is the square of the mode's coupling to an electron at the molecular centre. This mode shifts an occupied level by g2/Os. The expressions for Os, e0 and g2 are taken as hypotheses.
-/

open Real

namespace ImagePotentialShiftOfMolecularLevels

/-- For er > 0, the derivative of the image strength (er − 1)/(er + 1) with respect to the dielectric constant er is 2/(er + 1)². -/
theorem image_strength_deriv_wrt_dielectric_constant (er : ℝ) (her : 0 < er) :
    deriv (fun er ↦ (er - 1) / (er + 1)) er = 2 / (er + 1) ^ 2 := by
  have hder : HasDerivAt (fun er ↦ (er - 1) / (er + 1)) _ er :=
    ((hasDerivAt_id' _).sub_const 1).fun_div ((hasDerivAt_id' _).add_const 1) (by positivity)
  rw [hder.deriv]
  ring

/-- For positive hh, Cq, wp and wT, let Os = √(wT² + wp²/2), e0 = 1 + wp²/wT² and g2 = Cq·wp²/(8·hh·Os). Then the single-mode level shift g2/Os equals the image shift Cq·β/(4·hh) with the static image strength β = (e0 − 1)/(e0 + 1). -/
theorem single_mode_shift_eq_static_image_shift (hh Cq wp wT Os e0 g2 : ℝ) (hhh : 0 < hh) (hCq : 0 < Cq) (hwp : 0 < wp) (hwT : 0 < wT)
    (eOs : Os = √(wT ^ 2 + wp ^ 2 / 2)) (ee0 : e0 = 1 + wp ^ 2 / wT ^ 2)
    (eg2 : g2 = Cq * wp ^ 2 / (8 * hh * Os)) :
    g2 / Os = Cq * (e0 - 1) / (e0 + 1) / (4 * hh) := by
  subst eg2 ee0 eOs
  field_simp
  rw [Real.sq_sqrt (by positivity)]
  ring

end ImagePotentialShiftOfMolecularLevels
